import Mathlib

/-!
# Undercut of a crusted resist from random pinholes: constant and growing clearing rates

A soluble resist lies under an insoluble, impermeable crust. Pinholes in the crust form a homogeneous Poisson process of areal density nn on an unbounded plane. All are open and filled with stripper at time zero, and none opens later. From each pinhole a dissolution front moves radially at constant speed vv while the crust stays in place, so at time tt each undercut disc has radius vv·tt. In this two-dimensional model the expected uncleared area fraction is exp(−π·nn·vv²·tt²). The expression exp(−tt·vv·√(π·nn)) is a wrong law for that fraction. It comes from assuming a constant clearing rate 1/τ = vv·√(π·nn), where τ is the time at which one disc reaches the area per pinhole, 1/nn. The quantities nn, vv and tt are positive, and derivatives are taken with respect to the time tt.
-/

open Real

namespace UndercutOfACrustedResistFrom

/-- The time derivative of the wrong law exp(−tt·vv·√(π·nn)) equals minus the constant rate vv·√(π·nn) times the law itself. -/
theorem wrong_law_decays_at_constant_rate (nn vv tt : ℝ) (hnn : 0 < nn) (hvv : 0 < vv) (htt : 0 < tt) :
    deriv (fun tt ↦ exp ((-tt) * vv * √(π * nn))) tt = (-vv) * √(π * nn) * exp ((-tt) * vv * √(π * nn)) := by
  have hder : HasDerivAt (fun tt ↦ exp ((-tt) * vv * √(π * nn))) _ tt :=
    (((hasDerivAt_id' _).fun_neg.mul_const vv).mul_const (√(π * nn))).exp
  rw [hder.deriv]
  ring

/-- The area π·(vv·tt)² of one undercut disc grows at the rate 2π·vv²·tt. -/
theorem undercut_disc_area_growth_rate (vv tt : ℝ) (hvv : 0 < vv) (htt : 0 < tt) :
    deriv (fun tt ↦ π * (vv * tt) ^ 2) tt = 2 * π * vv ^ 2 * tt := by
  have hder : HasDerivAt (fun tt ↦ π * (vv * tt) ^ 2) _ tt :=
    (((hasDerivAt_id' _).const_mul vv).fun_pow 2).const_mul π
  rw [hder.deriv]
  ring

/-- The time derivative of the uncleared fraction exp(−π·nn·vv²·tt²) equals minus the clearing rate 2π·nn·vv²·tt times the fraction itself. -/
theorem uncleared_fraction_decays_at_rate_linear_in_time (nn vv tt : ℝ) (hnn : 0 < nn) (hvv : 0 < vv) (htt : 0 < tt) :
    deriv (fun tt ↦ exp ((-π) * nn * vv ^ 2 * tt ^ 2)) tt = (-2) * π * nn * vv ^ 2 * tt * exp ((-π) * nn * vv ^ 2 * tt ^ 2) := by
  have hder : HasDerivAt (fun tt ↦ exp ((-π) * nn * vv ^ 2 * tt ^ 2)) _ tt :=
    (((hasDerivAt_id' _).fun_pow 2).const_mul ((-π) * nn * vv ^ 2)).exp
  rw [hder.deriv]
  ring

end UndercutOfACrustedResistFrom
